import Mathlib

/-!
# Algebraic steps for the curvature of a bilayer strip

Two bonded, linearly elastic layers of equal width bend because layer 1's stress-free length is 1+e times layer 2's. Strains are small, stress is uniaxial, cross sections stay plane, and no external load acts. With z the height above the interface, layer 1 (Young's modulus Ea, thickness ha) occupies −ha<z<0 and layer 2 (modulus Eb, thickness hb) occupies 0<z<hb; ht is the total thickness. Aa, Bb and Dd are the thickness integrals of E, E·z and E·z², where E is the local modulus.

Force and moment balance give (Aa·Dd−Bb²)·κ = Ea·ha·e·(Bb+Aa·ha/2) for the curvature κ. Del is the polynomial denominator in Timoshenko's formula κ = 6·Ea·Eb·ha·hb·ht·e/Del. At fixed ht and e, |κ| is greatest when Ea·ha² = Eb·hb²; the stress is then −(Ea·e/ht)·(ha+3z/2) in layer 1 and (Eb·e/ht)·(hb−3z/2) in layer 2.
-/

open Real

namespace AlgebraicStepsForTheCurvatureOf

/-- Twelve times Aa·Dd − Bb², the coefficient of the curvature in the curvature equation, equals the denominator Del = Ea²·ha⁴ + Eb²·hb⁴ + Ea·Eb·ha·hb·(4·ha² + 6·ha·hb + 4·hb²) of Timoshenko's formula. -/
theorem twelve_mul_stiffness_determinant_eq_denominator (Ea Eb ha hb Aa Bb Dd Del : ℝ) (hEa : 0 < Ea) (hEb : 0 < Eb) (hha : 0 < ha)
    (hhb : 0 < hb) (eAa : Aa = Ea * ha + Eb * hb)
    (eBb : Bb = (Eb * hb ^ 2 - Ea * ha ^ 2) / 2) (eDd : Dd = (Ea * ha ^ 3 + Eb * hb ^ 3) / 3)
    (eDel : Del = Ea ^ 2 * ha ^ 4 + Eb ^ 2 * hb ^ 4 + Ea * Eb * ha * hb * (4 * ha ^ 2 + 6 * ha * hb + 4 * hb ^ 2)) :
    12 * (Aa * Dd - Bb ^ 2) = Del := by
  subst eDel eDd eBb eAa
  ring

/-- The denominator Del of Timoshenko's formula is the sum of the square (Ea·ha² − Eb·hb²)² and the term 4·Ea·Eb·ha·hb·ht². -/
theorem denominator_eq_square_add_thickness_term (Ea Eb ha hb Del ht : ℝ) (hEa : 0 < Ea) (hEb : 0 < Eb) (hha : 0 < ha) (hhb : 0 < hb)
    (eDel : Del = Ea ^ 2 * ha ^ 4 + Eb ^ 2 * hb ^ 4 + Ea * Eb * ha * hb * (4 * ha ^ 2 + 6 * ha * hb + 4 * hb ^ 2))
    (eht : ht = ha + hb) :
    Del = (Ea * ha ^ 2 - Eb * hb ^ 2) ^ 2 + 4 * Ea * Eb * ha * hb * ht ^ 2 := by
  subst eht eDel
  ring

/-- At the free face z = −ha, the factor ha + 3z/2 in the stress of layer 1 at greatest curvature equals −ha/2, minus one half of its interface value ha. -/
theorem layer_one_stress_factor_at_free_face_eq_neg_half (ha : ℝ) (hha : 0 < ha) :
    ha + 3 * (-ha) / 2 = (-ha) / 2 := by
  ring

/-- At the free face z = hb, the factor hb − 3z/2 in the stress of layer 2 at greatest curvature equals −hb/2, minus one half of its interface value hb. -/
theorem layer_two_stress_factor_at_free_face_eq_neg_half (hb : ℝ) (hhb : 0 < hb) :
    hb - 3 * hb / 2 = (-hb) / 2 := by
  ring

end AlgebraicStepsForTheCurvatureOf
